import Mathlib

/-!
# Metal diffusion in a crystal with dislocation sinks: activation energy, exchange rates and uptake crossovers

A metal diffuses interstitially (diffusivity Dᵢ) and becomes substitutional by kick-out or by consuming vacancies. uu, ss are the interstitial and substitutional concentrations relative to equilibrium; β is the substitutional-to-interstitial solubility ratio, f = β/(1+β), and D = Dᵢ/(1+β).

In the activation-energy theorem, x = 1/(k_B·T), a1 is the migration energy, and p1, p2 are the interstitial and substitutional solution enthalpies; Arrhenius prefactors are set to 1.

In the rate theorems, RK, RF are the net kick-out and dissociative rates, a1, a2 their one-way equilibrium rates, and p1, p2 the products of dislocation sink strength k², diffusivity and equilibrium concentration for self-interstitials and vacancies respectively. Defects are quasi-stationary, their long-range diffusion neglected.

For infinitely strong sinks, β ≫ 1 and exchange time t1 (substitutional solubility over summed one-way rates), a half-space's normalised uptake at time t is approximately 2√((1−f)Dt/π), then t√(D/t1), then 2√(Dt/π).
-/

open Real

namespace MetalDiffusionInACrystalWith

/-- For Dᵢ = exp(−a1·x) and β = exp((p1 − p2)·x), the apparent activation energy −d(ln D)/dx of the effective diffusivity D = Dᵢ/(1+β) equals a1 + (p1 − p2)·β/(1+β). -/
theorem apparent_activation_energy_of_effective_diffusivity (x p1 p2 a1 : ℝ) (hx : 0 < x) (hp1 : 0 < p1) (hp2 : 0 < p2) (ha1 : 0 < a1) :
    -deriv (fun x ↦ log (exp ((-a1) * x) / (1 + exp ((p1 - p2) * x)))) x = a1 + (p1 - p2) * exp ((p1 - p2) * x) / (1 + exp ((p1 - p2) * x)) := by
  have hder : HasDerivAt (fun x ↦ log (exp ((-a1) * x) / (1 + exp ((p1 - p2) * x)))) _ x :=
    (((hasDerivAt_id' _).const_mul (-a1)).exp.fun_div (((hasDerivAt_id' _).const_mul (p1 - p2)).exp.const_add 1) (by positivity)).log (by positivity)
  rw [hder.deriv]
  field_simp
  ring

/-- The rate RK = (uu − ss)/(1/a1 + ss/p1) satisfies the kick-out mass-action law RK = a1·(uu − ss·w), where w = 1 + RK/p1 is the self-interstitial concentration relative to equilibrium. -/
theorem kick_out_rate_satisfies_mass_action (p1 a1 uu ss RK : ℝ) (hp1 : 0 < p1) (ha1 : 0 < a1) (huu : 0 < uu) (hss : 0 < ss)
    (eRK : RK = (uu - ss) / (1 / a1 + ss / p1)) :
    a1 * (uu - ss * (1 + RK / p1)) = RK := by
  subst eRK
  field_simp
  ring

/-- The rate RF = (uu − ss)/(1/a2 + uu/p2) satisfies the dissociative mass-action law RF = a2·(uu·v − ss), where v = 1 − RF/p2 is the vacancy concentration relative to equilibrium. -/
theorem dissociative_rate_satisfies_mass_action (p2 a2 uu ss RF : ℝ) (hp2 : 0 < p2) (ha2 : 0 < a2) (huu : 0 < uu) (hss : 0 < ss)
    (eRF : RF = (uu - ss) / (1 / a2 + uu / p2)) :
    a2 * (uu * (1 - RF / p2) - ss) = RF := by
  subst eRF
  field_simp
  ring

/-- At t = 4(1−f)·t1/π, the square of the linear uptake law, t²D/t1, equals the square of the short-time law, 4(1−f)Dt/π. -/
theorem linear_uptake_meets_short_time_law (D t1 f : ℝ) (hD : 0 < D) (ht1 : 0 < t1) (hf : 0 < f) :
    (4 * (1 - f) * t1 / π) ^ 2 * D / t1 - 4 * (1 - f) * D * (4 * (1 - f) * t1 / π) / π = 0 := by
  field_simp
  ring

/-- At t = 4·t1/π, the square of the linear uptake law, t²D/t1, equals the square of the long-time law, 4Dt/π. -/
theorem linear_uptake_meets_long_time_law (D t1 : ℝ) (hD : 0 < D) (ht1 : 0 < t1) :
    (4 * t1 / π) ^ 2 * D / t1 - 4 * D * (4 * t1 / π) / π = 0 := by
  field_simp
  ring

end MetalDiffusionInACrystalWith
